import Mathlib

/-!
# Droplet motion in potential flow towards a cylindrical wire

A gas stream of speed V flows perpendicular to a long cylindrical wire of radius b. The flow is steady, incompressible, irrotational and without circulation. At distance r from the wire axis and angle f from the upstream direction, its velocity potential is −V(r + b²/r) cos f.

Droplets are point particles that feel Stokes drag alone and do not disturb the gas. For a droplet on the upstream axis, y is the distance from the wire surface in units of b, and v is the droplet's speed towards the wire in units of V. The gas speed towards the wire at the same place, also in units of V, is w = 1 − 1/(1 + y)². The Stokes number m is the droplet's relaxation time multiplied by V/b. With time t in units of b/V, the motion obeys dy/dt = −v and m dv/dt = w − v.
-/

open Real

namespace DropletMotionInPotentialFlowTowards

/-- The derivative of the velocity potential with respect to r, which is the radial gas velocity, equals −V(1 − b²/r²) cos f. -/
theorem radial_gas_velocity_from_potential (r b V f : ℝ) (hr : 0 < r) (hb : 0 < b) (hV : 0 < V) (hf : 0 < f) :
    deriv (fun r ↦ (-V) * (r + b ^ 2 / r) * cos f) r = (-V) * (1 - b ^ 2 / r ^ 2) * cos f := by
  have hder : HasDerivAt (fun r ↦ (-V) * (r + b ^ 2 / r) * cos f) _ r :=
    (((hasDerivAt_id' _).fun_add ((hasDerivAt_const _ (b ^ 2)).fun_div (hasDerivAt_id' _) (by positivity))).const_mul (-V)).mul_const (cos f)
  rw [hder.deriv]
  ring

/-- On the upstream axis, the linear approximation 2y of the gas speed near the surface minus the actual gas speed w equals y²(2y + 3)/(1 + y)². -/
theorem linear_gas_speed_sub_axial_gas_speed (y w : ℝ) (hy : 0 < y) (ew : w = 1 - 1 / (1 + y) ^ 2) :
    2 * y - w = y ^ 2 * (2 * y + 3) / (1 + y) ^ 2 := by
  subst ew
  field_simp
  ring

/-- The expression (w − v)/(m y) + (v/y)², which is the rate of change of v/y for a droplet on the upstream axis, equals the square of v/y − 1/(2m) plus the term (w/y − 1/(4m))/m. -/
theorem speed_distance_ratio_rate_complete_square (y v m w : ℝ) (hy : 0 < y) (hv : 0 < v) (hm : 0 < m) (ew : w = 1 - 1 / (1 + y) ^ 2) :
    (w - v) / (m * y) + (v / y) ^ 2 = (v / y - 1 / (2 * m)) ^ 2 + (w / y - 1 / (4 * m)) / m := by
  subst ew
  ring

end DropletMotionInPotentialFlowTowards
